import Mathlib

/-!
# Coverage and incubation delay in autocatalytic film growth

A precursor gas deposits a film on an initially bare substrate. The covered fraction θ obeys dθ/dt = (a + bθ)(1 − θ), where a > 0 is the nucleation rate constant and b > 0 the autocatalytic rate constant. Only covered area thickens, at constant speed g > 0.

Here t is the time since precursor admission, y the coverage as an independent variable, th the coverage at time t, and hs the mean thickness over the whole substrate. The film trails one fully covered from the start by the time lag, whose late limit is the incubation delay d0. The apparent delay ta is where the tangent to the thickness curve at t meets the time axis. The closed forms of lag and d0 enter as hypotheses.
-/

open Real

namespace CoverageAndIncubationDelayInAutocatalytic

/-- For a coverage y > 0 with y ≠ 1, the reciprocal of the covering rate (a + b·y)(1 − y) equals [b/(a + b·y) + 1/(1 − y)]/(a + b). -/
theorem inverse_covering_rate_partial_fractions (a b y : ℝ) (ha : 0 < a) (hb : 0 < b) (hy : 0 < y) (hne : (a + b * y) * (1 - y) ≠ 0)
    (hne1 : 1 - y ≠ 0) :
    1 / ((a + b * y) * (1 - y)) = (b / (a + b * y) + 1 / (1 - y)) / (a + b) := by
  field_simp
  ring

/-- At every time t > 0, the coverage th = (exp((a + b)t) − 1)/(exp((a + b)t) + b/a) has the time derivative (a + b·th)(1 − th). -/
theorem coverage_formula_satisfies_rate_equation (a b t th : ℝ) (ha : 0 < a) (hb : 0 < b) (ht : 0 < t)
    (eth : th = (exp ((a + b) * t) - 1) / (exp ((a + b) * t) + b / a)) :
    deriv (fun t ↦ (exp ((a + b) * t) - 1) / (exp ((a + b) * t) + b / a)) t = (a + b * th) * (1 - th) := by
  subst eth
  have hder : HasDerivAt (fun t ↦ (exp ((a + b) * t) - 1) / (exp ((a + b) * t) + b / a)) _ t :=
    (((hasDerivAt_id' _).const_mul (a + b)).exp.sub_const 1).fun_div (((hasDerivAt_id' _).const_mul (a + b)).exp.add_const (b / a)) (by positivity)
  rw [hder.deriv]
  field_simp
  ring

/-- The coverage formula gives zero at t = 0, a bare substrate. -/
theorem coverage_formula_vanishes_at_start (a b : ℝ) (ha : 0 < a) (hb : 0 < b) :
    (exp ((a + b) * 0) - 1) / (exp ((a + b) * 0) + b / a) = 0 := by
  norm_num

/-- For t > 0, the coverage formula gives the bare fraction 1 − th = (1 + b/a)/(exp((a + b)t) + b/a). -/
theorem bare_fraction_closed_form (a b t th : ℝ) (ha : 0 < a) (hb : 0 < b) (ht : 0 < t)
    (eth : th = (exp ((a + b) * t) - 1) / (exp ((a + b) * t) + b / a)) :
    1 - th = (1 + b / a) / (exp ((a + b) * t) + b / a) := by
  subst eth
  field_simp
  ring

/-- The derivative of the covering rate (a + b·y)(1 − y) with respect to y vanishes at y = (1 − a/b)/2. -/
theorem covering_rate_stationary_point (a b : ℝ) (ha : 0 < a) (hb : 0 < b) :
    deriv (fun y ↦ (a + b * y) * (1 - y)) ((1 - a / b) / 2) = 0 := by
  have hder : HasDerivAt (fun y ↦ (a + b * y) * (1 - y)) _ ((1 - a / b) / 2) :=
    (((hasDerivAt_id' _).const_mul b).const_add a).fun_mul ((hasDerivAt_id' _).const_sub 1)
  rw [hder.deriv]
  field_simp
  ring

/-- With the mean thickness hs = g(t − lag), the apparent delay ta = t − hs/(g·th) at a time t > 0 equals (lag − t(1 − th))/th. -/
theorem apparent_delay_in_terms_of_lag_and_coverage (a b g t th lag hs ta : ℝ) (ha : 0 < a) (hb : 0 < b) (hg : 0 < g) (ht : 0 < t)
    (hne : g * th ≠ 0) (hne1 : th ≠ 0)
    (eth : th = (exp ((a + b) * t) - 1) / (exp ((a + b) * t) + b / a))
    (elag : lag = log (1 + b * th / a) / b) (ehs : hs = g * (t - lag))
    (eta : ta = t - hs / (g * th)) :
    ta = (lag - t * (1 - th)) / th := by
  subst eta ehs elag eth
  grind

/-- At fixed b, the incubation delay d0 = ln(1 + b/a)/b has the logarithmic sensitivity (a/d0)·∂d0/∂a = −(b/a)/[(1 + b/a)·ln(1 + b/a)] to the nucleation rate constant a. -/
theorem delay_log_sensitivity_to_nucleation_constant (a b d0 : ℝ) (ha : 0 < a) (hb : 0 < b) (hne : d0 ≠ 0)
    (hne1 : (1 + b / a) * log (1 + b / a) ≠ 0) (ed0 : d0 = log (1 + b / a) / b) :
    a * deriv (fun a ↦ log (1 + b / a) / b) a / d0 = -(b / a / ((1 + b / a) * log (1 + b / a))) := by
  subst ed0
  have hder : HasDerivAt (fun a ↦ log (1 + b / a) / b) _ a :=
    ((((hasDerivAt_const _ b).fun_div (hasDerivAt_id' _) (by positivity)).const_add 1).log (by positivity)).div_const b
  rw [hder.deriv]
  field_simp
  ring

end CoverageAndIncubationDelayInAutocatalytic
